import Mathlib

/-!
# Adhesion of a sphere and stresses in a patterned line under pressure

A particle on a substrate is to be removed by a pressure xq without breaking a neighbouring line. The particle is a sphere of radius xa, with contact gap xz and Hamaker constant xA. Its adhesion force from pairwise additive, nonretarded van der Waals attraction is taken as F = 2·xA·xa³/(3·xz²·(xz + 2·xa)²); the Derjaguin approximation gives F₀ = xA·xa/(6·xz²).

The line is a linearly elastic rectangular cantilever of width xw in plane strain, loaded statically and uniformly by xq on the face xi = xw/2. Here u is the depth below its top, xi the signed distance from its midplane, and η = 2·xi/xw. With tension positive, the stresses considered are:

vertical normal stress σ_v = xq·(3·u²·η/xw² − η³/2 + 3η/10),
shear stress τ = 3·xq·u·(1 − η²)/(2·xw),
transverse normal stress σ_t = −xq·(2 + 3η − η³)/4.
-/

open Real

namespace AdhesionOfASphereAndStresses

/-- The expression F for the adhesion force of the sphere equals the Derjaguin force F₀ divided by (1 + xz/(2·xa))². -/
theorem adhesion_force_eq_derjaguin_force_div_gap_factor (xa xz xA : ℝ) (hxa : 0 < xa) (hxz : 0 < xz) (hxA : 0 < xA) :
    2 * xA * xa ^ 3 / (3 * xz ^ 2 * (xz + 2 * xa) ^ 2) = xA * xa / (6 * xz ^ 2) / (1 + xz / (2 * xa)) ^ 2 := by
  field_simp
  ring

/-- The stresses satisfy the equilibrium equation along the height of the line, ∂σ_v/∂u = −∂τ/∂xi. -/
theorem stresses_satisfy_vertical_equilibrium (xw xq u xi : ℝ) (hxw : 0 < xw) (hxq : 0 < xq) (hu : 0 < u) :
    deriv (fun u ↦ xq * (3 * u ^ 2 * (2 * xi / xw) / xw ^ 2 - (2 * xi / xw) ^ 3 / 2 + 3 * (2 * xi / xw) / 10)) u = -deriv (fun xi ↦ 3 * xq * u * (1 - (2 * xi / xw) ^ 2) / (2 * xw)) xi := by
  have hder1 : HasDerivAt (fun u ↦ xq * (3 * u ^ 2 * (2 * xi / xw) / xw ^ 2 - (2 * xi / xw) ^ 3 / 2 + 3 * (2 * xi / xw) / 10)) _ u :=
    (((((((hasDerivAt_id' _).fun_pow 2).const_mul 3).mul_const (2 * xi / xw)).div_const (xw ^ 2)).sub_const ((2 * xi / xw) ^ 3 / 2)).add_const (3 * (2 * xi / xw) / 10)).const_mul xq
  have hder2 : HasDerivAt (fun xi ↦ 3 * xq * u * (1 - (2 * xi / xw) ^ 2) / (2 * xw)) _ xi :=
    ((((((hasDerivAt_id' _).const_mul 2).div_const xw).fun_pow 2).const_sub 1).const_mul (3 * xq * u)).div_const (2 * xw)
  rw [hder1.deriv, hder2.deriv]
  ring

/-- The stresses satisfy the equilibrium equation across the width of the line, ∂σ_t/∂xi = −∂τ/∂u. -/
theorem stresses_satisfy_transverse_equilibrium (xw xq u xi : ℝ) (hxw : 0 < xw) (hxq : 0 < xq) (hu : 0 < u) :
    deriv (fun xi ↦ (-xq) * (2 + 3 * (2 * xi / xw) - (2 * xi / xw) ^ 3) / 4) xi = -deriv (fun u ↦ 3 * xq * u * (1 - (2 * xi / xw) ^ 2) / (2 * xw)) u := by
  have hder1 : HasDerivAt (fun xi ↦ (-xq) * (2 + 3 * (2 * xi / xw) - (2 * xi / xw) ^ 3) / 4) _ xi :=
    (((((((hasDerivAt_id' _).const_mul 2).div_const xw).const_mul 3).const_add 2).fun_sub ((((hasDerivAt_id' _).const_mul 2).div_const xw).fun_pow 3)).const_mul (-xq)).div_const 4
  have hder2 : HasDerivAt (fun u ↦ 3 * xq * u * (1 - (2 * xi / xw) ^ 2) / (2 * xw)) _ u :=
    (((hasDerivAt_id' _).const_mul (3 * xq)).mul_const (1 - (2 * xi / xw) ^ 2)).div_const (2 * xw)
  rw [hder1.deriv, hder2.deriv]
  ring

/-- On the loaded face, xi = xw/2, the transverse normal stress equals −xq, a compression equal to the applied pressure. -/
theorem transverse_stress_on_loaded_face_eq_neg_pressure (xw xq : ℝ) (hxw : 0 < xw) (hxq : 0 < xq) :
    (-xq) * (2 + 3 * (2 * (xw / 2) / xw) - (2 * (xw / 2) / xw) ^ 3) / 4 = -xq := by
  field_simp
  ring

/-- On the unloaded face, xi = −xw/2, the transverse normal stress is zero, stated here as σ_t + xq = xq. -/
theorem transverse_stress_vanishes_on_unloaded_face (xw xq : ℝ) (hxw : 0 < xw) (hxq : 0 < xq) :
    (-xq) * (2 + 3 * (2 * ((-xw) / 2) / xw) - (2 * ((-xw) / 2) / xw) ^ 3) / 4 + xq = xq := by
  field_simp
  ring

/-- On the loaded face, xi = xw/2, the vertical normal stress at depth u equals xq·(3·u²/xw² − 1/5). -/
theorem vertical_stress_on_loaded_face (xw xq u : ℝ) (hxw : 0 < xw) (hxq : 0 < xq) (hu : 0 < u) :
    xq * (3 * u ^ 2 * (2 * (xw / 2) / xw) / xw ^ 2 - (2 * (xw / 2) / xw) ^ 3 / 2 + 3 * (2 * (xw / 2) / xw) / 10) = xq * (3 * u ^ 2 / xw ^ 2 - 1 / 5) := by
  field_simp
  ring

end AdhesionOfASphereAndStresses
